import Mathlib

/-!
# Static Jahn-Teller distortion of a threefold level at an octahedral site

An electron trapped at an oxygen vacancy with six neighbours in cubic symmetry has a threefold, p-like level. The nuclei are clamped, the level is isolated, and its coupling to their displacements is kept to first order. The variable x is the tetragonal coordinate Q_θ, which moves the two neighbours on the z axis outward by Q_θ/√3 and the other four inward by half as much. This shifts the z state by −A1·x, where A1 is the linear coupling constant F_e. A harmonic restoring energy B1·x²/2 is added, where B1 is the force constant K. The z state then has the energy −A1·x + B1·x²/2. Both theorems assume B1 > 0 and A1 > 0, so they treat the case of a positive coupling constant.
-/

open Real

namespace StaticJahnTellerDistortionOfA

/-- At the distortion x = A1/B1, the derivative of the restoring energy B1·x²/2 with respect to x equals the coupling constant A1. -/
theorem elastic_energy_slope_equals_coupling_constant (A1 B1 : ℝ) (hA1 : 0 < A1) (hB1 : 0 < B1) :
    deriv (fun x ↦ B1 * x ^ 2 / 2) (A1 / B1) = A1 := by
  have hder : HasDerivAt (fun x ↦ B1 * x ^ 2 / 2) _ (A1 / B1) :=
    (((hasDerivAt_id' _).fun_pow 2).const_mul B1).div_const 2
  rw [hder.deriv]
  grind

/-- At the distortion x = A1/B1, the energy −A1·x + B1·x²/2 of the z state equals −A1²/(2·B1). -/
theorem z_state_energy_at_static_distortion (A1 B1 : ℝ) (hA1 : 0 < A1) (hB1 : 0 < B1) :
    (-A1) * (A1 / B1) + B1 * (A1 / B1) ^ 2 / 2 = (-A1 ^ 2) / (2 * B1) := by
  field_simp
  ring

end StaticJahnTellerDistortionOfA
